import Mathlib

/-!
# Parabolic energy interpolation and the Fukui function of a model water molecule

At fixed nuclei, Em, Ez, Ep are a molecule's ground-state energies with N₀−1, N₀, N₀+1 electrons, assumed isolated and nondegenerate apart from spin. Adding lam·w (w a function of position) to each electron's potential energy shifts them, to first order, by lam·rm, lam·rz, lam·rp, where rm, rz, rp are the integrals ∫wρ with the respective unperturbed densities ρ. To this order, the N₀-electron energy is E=Ez+lam·rz, the ionization energy I=(Em+lam·rm)−E, and the electron affinity A=E−(Ep+lam·rp). The energy at N₀+n electrons is interpolated by the parabola E−(I+A)n/2+(I−A)n²/2.

In an independent-electron model of water, ionization removes an electron from the assumed lone-pair orbital φ=√(b⁵/π)·r·u·exp(−b·r), so the Fukui function f⁻, the density removed, is φ². Here r is the distance from the oxygen nucleus, b the orbital exponent, u the cosine of the angle from the molecular plane's normal, and Ptwo the Legendre polynomial P₂(u)=(3u²−1)/2.
-/

open Real

namespace ParabolicEnergyInterpolationAndTheFukui

/-- At n = −1, the parabola built from the first-order energies equals Em + lam·rm, the first-order energy with N₀−1 electrons. -/
theorem parabola_at_minus_one_eq_energy_with_electron_removed (lam Em Ez Ep rm rz rp : ℝ) :
    Ez + lam * rz - (Em + lam * rm - (Ez + lam * rz) + (Ez + lam * rz - (Ep + lam * rp))) * (-1) / 2 + (Em + lam * rm - (Ez + lam * rz) - (Ez + lam * rz - (Ep + lam * rp))) * (-1) ^ 2 / 2 = Em + lam * rm := by
  ring

/-- At n = 1, the parabola built from the first-order energies equals Ep + lam·rp, the first-order energy with N₀+1 electrons. -/
theorem parabola_at_plus_one_eq_energy_with_electron_added (lam Em Ez Ep rm rz rp : ℝ) :
    Ez + lam * rz - (Em + lam * rm - (Ez + lam * rz) + (Ez + lam * rz - (Ep + lam * rp))) * 1 / 2 + (Em + lam * rm - (Ez + lam * rz) - (Ez + lam * rz - (Ep + lam * rp))) * 1 ^ 2 / 2 = Ep + lam * rp := by
  ring

/-- For r > 0 and b > 0, the lone-pair density φ² equals D(r)/(4πr²) times the angular factor 1 + 2P₂(u), with the radial distribution D(r) = (2b)⁵·r⁴·exp(−2b·r)/24. -/
theorem lone_pair_density_eq_radial_times_legendre_factor (r b u Ptwo : ℝ) (hr : 0 < r) (hb : 0 < b) (ePtwo : Ptwo = (3 * u ^ 2 - 1) / 2) :
    b ^ 5 / π * r ^ 2 * u ^ 2 * exp ((-2) * b * r) = (2 * b) ^ 5 * r ^ 4 * exp ((-2) * b * r) / 24 / (4 * π * r ^ 2) * (1 + 2 * Ptwo) := by
  subst ePtwo
  field_simp
  ring

end ParabolicEnergyInterpolationAndTheFukui
